import Mathlib

/-!
# Depolarisation ratios in Raman scattering for linearly polarised and natural light

In Placzek's approximation, a vibration has a real symmetric Raman tensor R, the derivative of the polarisability with respect to the vibrational coordinate. Write R = a·1 + B, with B traceless. The symbol aa is the isotropic part a = (tr R)/3, and gg is the anisotropy g, defined by g² = (3/2) tr B². Both are assumed positive.

Light travels along X, is scattered by randomly oriented molecules and is collected along Y. The depolarisation ratio is I_X/I_Z, the signal polarised along X divided by that polarised along Z. The symbol rl is this ratio for incident light polarised along Z, and rn is the ratio for natural (unpolarised) light. The orientation-averaged expressions rl = 3g²/(45a² + 4g²) and rn = 6g²/(45a² + 7g²) are taken as premises.
-/

open Real

namespace DepolarisationRatiosInRamanScatteringFor

/-- The depolarisation ratio for natural light follows from that for linearly polarised light as rn = 2·rl/(1 + rl). -/
theorem natural_light_ratio_from_linear_ratio (aa gg rl rn : ℝ) (haa : 0 < aa) (hgg : 0 < gg)
    (erl : rl = 3 * gg ^ 2 / (45 * aa ^ 2 + 4 * gg ^ 2))
    (ern : rn = 6 * gg ^ 2 / (45 * aa ^ 2 + 7 * gg ^ 2)) :
    2 * rl / (1 + rl) = rn := by
  subst ern erl
  field_simp
  ring

/-- The depolarisation ratio for linearly polarised light falls short of 3/4 by 135a²/(4(45a² + 4g²)). -/
theorem linear_ratio_gap_below_three_quarters (aa gg rl : ℝ) (haa : 0 < aa) (hgg : 0 < gg)
    (erl : rl = 3 * gg ^ 2 / (45 * aa ^ 2 + 4 * gg ^ 2)) :
    3 / 4 - rl = 135 * aa ^ 2 / (4 * (45 * aa ^ 2 + 4 * gg ^ 2)) := by
  subst erl
  field_simp
  ring

/-- The depolarisation ratio for natural light falls short of 6/7 by 270a²/(7(45a² + 7g²)). -/
theorem natural_light_ratio_gap_below_six_sevenths (aa gg rn : ℝ) (haa : 0 < aa) (hgg : 0 < gg)
    (ern : rn = 6 * gg ^ 2 / (45 * aa ^ 2 + 7 * gg ^ 2)) :
    6 / 7 - rn = 270 * aa ^ 2 / (7 * (45 * aa ^ 2 + 7 * gg ^ 2)) := by
  subst ern
  field_simp
  ring

end DepolarisationRatiosInRamanScatteringFor
